import Mathlib

/-!
# Sensitivity of the observed isotope effect in caged hydrogen abstraction

A dissolved radical X• meets an H-, D- or T-terminated silicon surface and forms a caged pair. The pair escapes (k₂) or reacts by abstraction (k₃) to a second caged pair, which returns (k₄) or separates into products (k₅). All these steps are first-order. Arrival, escape and separation do not depend on the isotope. Either there is no return, or k₃/k₄ is the same for all isotopes.

Isotopic substitution is treated as a continuous slowing: k₃ is the value for H divided by exp z, so z is the natural logarithm of the slowing factor. Cs is the total commitment k₃/k₂ + k₄/k₅, taken with the values for H. The observed isotope effect, the overall rate constant for H divided by that at slowing exp z, is (exp z + Cs) / (1 + Cs). The sensitivity is the derivative of its logarithm with respect to z.
-/

open Real

namespace SensitivityOfTheObservedIsotopeEffect

/-- For positive z and Cs, the derivative of the logarithm of the observed isotope effect with respect to z is exp z / (exp z + Cs). -/
theorem deriv_log_observed_isotope_effect (z Cs : ℝ) (hz : 0 < z) (hCs : 0 < Cs) :
    deriv (fun z ↦ log ((exp z + Cs) / (1 + Cs))) z = exp z / (exp z + Cs) := by
  have hder : HasDerivAt (fun z ↦ log ((exp z + Cs) / (1 + Cs))) _ z :=
    (((hasDerivAt_id' _).exp.add_const Cs).div_const (1 + Cs)).log (by positivity)
  rw [hder.deriv]
  field_simp

/-- For positive z and Cs, the derivative of the sensitivity S = exp z / (exp z + Cs) with respect to z is S(1 − S). -/
theorem deriv_sensitivity_eq_mul_one_sub (z Cs : ℝ) (hz : 0 < z) (hCs : 0 < Cs) :
    deriv (fun z ↦ exp z / (exp z + Cs)) z = exp z / (exp z + Cs) * (1 - exp z / (exp z + Cs)) := by
  have hder : HasDerivAt (fun z ↦ exp z / (exp z + Cs)) _ z :=
    (hasDerivAt_id' _).exp.fun_div ((hasDerivAt_id' _).exp.add_const Cs) (by positivity)
  rw [hder.deriv]
  field_simp

end SensitivityOfTheObservedIsotopeEffect
